import Mathlib

/-!
# Electron scattering in a laser field: cross-section prefactor and elastic momentum shift

A non-relativistic electron scatters from a fixed, short-range static potential in a classical, uniform, linearly polarised laser field, and may exchange photons with the field. Momenta are cycle averages of the kinetic momentum.

In the first theorem, pm and pn are the magnitudes of the incident and final momentum, ms is the electron mass and hb is the reduced Planck constant ħ. The interaction is taken to first order in the potential.

In the second theorem, the field and both momenta lie in one plane, with x along the field. The incident momentum has components px and py, the final momentum qx and qy, all positive. The shift dA is the x-component of e𝐀, with e the elementary charge and 𝐀 the vector potential at one particular value; it is added to both momenta.
-/

open Real

namespace ElectronScatteringInALaserField

/-- The rate factor 2π/ħ times the density of final states ms·pn/(2πħ)³, divided by the incident flux pm/ms (both for unit volume), equals (pn/pm)·(ms/(2πħ²))². -/
theorem born_cross_section_prefactor (pm pn ms hb : ℝ) (hpm : 0 < pm) (hpn : 0 < pn) (hms : 0 < ms) (hhb : 0 < hb) :
    2 * π / hb * ms * pn / (2 * π * hb) ^ 3 * ms / pm = pn / pm * (ms / (2 * π * hb ^ 2)) ^ 2 := by
  field_simp

/-- If px and qx differ and dA is the final minus the incident squared momentum, divided by 2(px − qx), then the incident and final momenta shifted by dA along the field have equal squared magnitudes. -/
theorem shifted_momenta_have_equal_magnitude (px py qx qy dA : ℝ) (hpx : 0 < px) (hpy : 0 < py) (hqx : 0 < qx) (hqy : 0 < qy)
    (hne : 2 * (px - qx) ≠ 0)
    (edA : dA = (qx ^ 2 + qy ^ 2 - px ^ 2 - py ^ 2) / (2 * (px - qx))) :
    (qx + dA) ^ 2 + qy ^ 2 = (px + dA) ^ 2 + py ^ 2 := by
  subst edA
  grind

end ElectronScatteringInALaserField
